import Mathlib

/-!
# Reflectance fringes of a growing film and the growth rate

A transparent planar film of refractive index n grows on a substrate at constant rate G. Monochromatic light of vacuum wavelength λ arrives from a gas of index 1 at angle a (in radians) from the surface normal.

The reflectance, including multiple reflections, is taken as R = (u² + v² + 2uvc)/(1 + u²v² + 2uvc). Here u is the real amplitude reflection coefficient of the gas–film interface, v is the modulus of the film–substrate coefficient, and c = cos θ, where θ is the round-trip phase in the film plus the phase of the film–substrate coefficient.

The fringe period P gives G = λ/(2P√(n² − sin²a)). At fixed λ and P, ln G therefore depends on n and a only through the term −½ ln(n² − sin²a). The theorems compute derivatives of R and of this term.
-/

open Real

namespace ReflectanceFringesOfAGrowingFilm

/-- For positive u, v and c, the derivative of the reflectance with respect to the phase cosine c is 2uv(1 − u²)(1 − v²)/(1 + u²v² + 2uvc)². -/
theorem reflectance_deriv_wrt_phase_cosine (u v c : ℝ) (hu : 0 < u) (hv : 0 < v) (hc : 0 < c) :
    deriv (fun c ↦ (u ^ 2 + v ^ 2 + 2 * u * v * c) / (1 + u ^ 2 * v ^ 2 + 2 * u * v * c)) c = 2 * u * v * (1 - u ^ 2) * (1 - v ^ 2) / (1 + u ^ 2 * v ^ 2 + 2 * u * v * c) ^ 2 := by
  have hder : HasDerivAt (fun c ↦ (u ^ 2 + v ^ 2 + 2 * u * v * c) / (1 + u ^ 2 * v ^ 2 + 2 * u * v * c)) _ c :=
    (((hasDerivAt_id' _).const_mul (2 * u * v)).const_add (u ^ 2 + v ^ 2)).fun_div (((hasDerivAt_id' _).const_mul (2 * u * v)).const_add (1 + u ^ 2 * v ^ 2)) (by positivity)
  rw [hder.deriv]
  ring

/-- For positive a and n with n² − sin²a ≠ 0, the term −½ ln(n² − sin²a) of the logarithmic growth rate has derivative −n/(n² − sin²a) with respect to the film index n. -/
theorem log_growth_rate_term_deriv_wrt_index (a n : ℝ) (ha : 0 < a) (hn : 0 < n) (hne : n ^ 2 - (sin a) ^ 2 ≠ 0) :
    deriv (fun n ↦ (-log (n ^ 2 - (sin a) ^ 2)) / 2) n = (-n) / (n ^ 2 - (sin a) ^ 2) := by
  have hder : HasDerivAt (fun n ↦ (-log (n ^ 2 - (sin a) ^ 2)) / 2) _ n :=
    ((((hasDerivAt_id' _).fun_pow 2).sub_const ((sin a) ^ 2)).log hne).fun_neg.div_const 2
  rw [hder.deriv]
  ring

/-- For positive a and n with n² − sin²a ≠ 0, the term −½ ln(n² − sin²a) of the logarithmic growth rate has derivative sin a cos a/(n² − sin²a) with respect to the angle of incidence a. -/
theorem log_growth_rate_term_deriv_wrt_angle (a n : ℝ) (ha : 0 < a) (hn : 0 < n) (hne : n ^ 2 - (sin a) ^ 2 ≠ 0) :
    deriv (fun a ↦ (-log (n ^ 2 - (sin a) ^ 2)) / 2) a = sin a * cos a / (n ^ 2 - (sin a) ^ 2) := by
  have hder : HasDerivAt (fun a ↦ (-log (n ^ 2 - (sin a) ^ 2)) / 2) _ a :=
    ((((hasDerivAt_id' _).sin.fun_pow 2).const_sub (n ^ 2)).log hne).fun_neg.div_const 2
  rw [hder.deriv]
  ring

end ReflectanceFringesOfAGrowingFilm
